import Mathlib

/-!
# Amorphous fraction of silicon under argon implantation

Argon ions strike crystalline silicon and turn a thin layer at fixed depth amorphous. Impacts are uncorrelated in position, the cross-sections stay constant, and nothing recrystallises. At amorphous area fraction f, an ion converts crystalline area directly with cross-section a and by stimulation at existing damage with cross-section b·f. The rate law is therefore df/dp = (a + b·f)·(1 − f), where p is the fluence, the number of ions per unit area since the start of the implant. The fraction at fluence p is fs for an initially crystalline layer and fg for a layer with initial amorphous fraction y. The ratio b/a is x. For x > 1, the curve of an initially crystalline layer has its inflection at the fluence ln x / (a·(1 + x)).
-/

open Real

namespace AmorphousFractionOfSiliconUnderArgon

/-- The closed formula for the amorphous fraction of an initially crystalline layer satisfies the rate law. -/
theorem amorphous_fraction_satisfies_rate_law (a b p fs : ℝ) (ha : 0 < a) (hb : 0 < b) (hp : 0 < p)
    (efs : fs = 1 - (a + b) / (b + a * exp ((a + b) * p))) :
    deriv (fun p ↦ 1 - (a + b) / (b + a * exp ((a + b) * p))) p = (a + b * fs) * (1 - fs) := by
  subst efs
  have hder : HasDerivAt (fun p ↦ 1 - (a + b) / (b + a * exp ((a + b) * p))) _ p :=
    ((hasDerivAt_const _ (a + b)).fun_div ((((hasDerivAt_id' _).const_mul (a + b)).exp.const_mul a).const_add b) (by positivity)).const_sub 1
  rw [hder.deriv]
  field_simp
  ring

/-- The closed formula for the amorphous fraction of a layer with earlier damage satisfies the same rate law. -/
theorem amorphous_fraction_with_earlier_damage_satisfies_rate_law (a b p y fg : ℝ) (ha : 0 < a) (hb : 0 < b) (hp : 0 < p) (hy : 0 < y)
    (hne : b + (a + b * y) / (1 - y) * exp ((a + b) * p) ≠ 0) (hne1 : 1 - y ≠ 0)
    (efg : fg = 1 - (a + b) / (b + (a + b * y) / (1 - y) * exp ((a + b) * p))) :
    deriv (fun p ↦ 1 - (a + b) / (b + (a + b * y) / (1 - y) * exp ((a + b) * p))) p = (a + b * fg) * (1 - fg) := by
  subst efg
  have hder : HasDerivAt (fun p ↦ 1 - (a + b) / (b + (a + b * y) / (1 - y) * exp ((a + b) * p))) _ p :=
    ((hasDerivAt_const _ (a + b)).fun_div ((((hasDerivAt_id' _).const_mul (a + b)).exp.const_mul ((a + b * y) / (1 - y))).const_add b) hne).const_sub 1
  rw [hder.deriv]
  grind

/-- The derivative of ln x / (1 + x), which is the inflection fluence multiplied by a, with respect to the cross-section ratio x is (1 + 1/x − ln x) / (1 + x)². -/
theorem deriv_scaled_inflection_fluence_wrt_cross_section_ratio (x : ℝ) (hx : 0 < x) :
    deriv (fun x ↦ log x / (1 + x)) x = (1 + 1 / x - log x) / (1 + x) ^ 2 := by
  have hder : HasDerivAt (fun x ↦ log x / (1 + x)) _ x :=
    ((hasDerivAt_id' _).log (by positivity)).fun_div ((hasDerivAt_id' _).const_add 1) (by positivity)
  rw [hder.deriv]
  field_simp
  ring

end AmorphousFractionOfSiliconUnderArgon
